import Mathlib

/-!
# Adatoms on an island with a strong edge barrier

Atoms are deposited on a disc-shaped island of radius R1 on an Al(111) surface. They diffuse on the island top, do not desorb, and can leave only over the rim. Lengths are in units of the square root of the area per surface atom. Fs is the deposition flux in atoms per unit area and time, Ds the diffusion coefficient of the adatoms, and r the distance from the island centre. The barrier length ls is defined by the outward current per unit length of rim, Ds/ls times the adatom density there.

Without nucleation, the steady adatom density is Fs·(R1² − r²)/(4·Ds) + Fs·R1·ls/(2·Ds). For a strong barrier, the mean residence time of an adatom is R1·ls/(2·Ds). It is compared with the mean time an adatom starting at a reflecting rim takes to come within distance 1 of an atom held at the centre, R1²·log R1/(2·Ds) − (R1² − 1)/(4·Ds).
-/

open Real

namespace AdatomsOnAnIslandWithA

/-- For the given adatom density, the outward diffusion current at the island rim equals the current over the edge barrier, Ds/ls times the density at the rim. -/
theorem adatom_density_satisfies_rim_condition (R1 Fs Ds ls : ℝ) (hR1 : 0 < R1) (hFs : 0 < Fs) (hDs : 0 < Ds) (hls : 0 < ls) :
    (-Ds) * deriv (fun r ↦ Fs * (R1 ^ 2 - r ^ 2) / (4 * Ds) + Fs * R1 * ls / (2 * Ds)) R1 = Ds / ls * (Fs * (R1 ^ 2 - R1 ^ 2) / (4 * Ds) + Fs * R1 * ls / (2 * Ds)) := by
  have hder : HasDerivAt (fun r ↦ Fs * (R1 ^ 2 - r ^ 2) / (4 * Ds) + Fs * R1 * ls / (2 * Ds)) _ R1 :=
    (((((hasDerivAt_id' _).fun_pow 2).const_sub (R1 ^ 2)).const_mul Fs).div_const (4 * Ds)).add_const (Fs * R1 * ls / (2 * Ds))
  rw [hder.deriv]
  field_simp
  ring

/-- The mean meeting time from the rim, divided by the strong-barrier residence time, equals (2·R1²·log R1 − R1² + 1)/(2·R1·ls). -/
theorem meeting_time_div_residence_time (R1 Ds ls : ℝ) (hR1 : 0 < R1) (hDs : 0 < Ds) (hls : 0 < ls) :
    (R1 ^ 2 * log R1 / (2 * Ds) - (R1 ^ 2 - 1) / (4 * Ds)) / (R1 * ls / (2 * Ds)) = (2 * R1 ^ 2 * log R1 - R1 ^ 2 + 1) / (2 * R1 * ls) := by
  field_simp
  ring

end AdatomsOnAnIslandWithA
